import Mathlib

/-!
# Pressure decay of trapped AsH₃ through a quadratic or a linear leak

A shut-off valve closes at time zero and traps AsH₃ gas between itself and a leak into vacuum. The gas is ideal, its temperature is constant and its pressure P is uniform in the trapped volume. Nothing enters after closure, so the volume times dP/dt equals −Q, where the throughput Q is pressure times volume flow rate out of the volume. Two leak laws are considered: Q = Ks·P² for a viscous leak with negligible outlet pressure, and Q = Cs·P for a linear leak.

Ps is the pressure at closure, Vs the trapped volume, ts the time since closure, and Pt the pressure at time ts with the viscous leak. Ks and Cs are the positive coefficients of the two leak laws.
-/

open Real

namespace PressureDecayOfTrappedAshThrough

/-- The pressure Ps / (1 + Ks·Ps·ts/Vs) satisfies the gas balance for the viscous leak at every time after closure: the trapped volume times the time derivative of the pressure equals −Ks times the pressure squared. -/
theorem algebraic_pressure_decay_satisfies_quadratic_leak_balance (Ps Vs Ks ts Pt : ℝ) (hPs : 0 < Ps) (hVs : 0 < Vs) (hKs : 0 < Ks) (hts : 0 < ts)
    (ePt : Pt = Ps / (1 + Ks * Ps * ts / Vs)) :
    Vs * deriv (fun ts ↦ Ps / (1 + Ks * Ps * ts / Vs)) ts = (-Ks) * Pt ^ 2 := by
  subst ePt
  have hder : HasDerivAt (fun ts ↦ Ps / (1 + Ks * Ps * ts / Vs)) _ ts :=
    (hasDerivAt_const _ Ps).fun_div ((((hasDerivAt_id' _).const_mul (Ks * Ps)).div_const Vs).const_add 1) (by positivity)
  rw [hder.deriv]
  field_simp
  ring

/-- At time zero, the pressure formula for the viscous leak gives the pressure at closure, Ps. -/
theorem algebraic_pressure_decay_initial_value (Ps Vs Ks : ℝ) (hPs : 0 < Ps) (hVs : 0 < Vs) (hKs : 0 < Ks)
    (hne : 1 + Ks * Ps * 0 / Vs ≠ 0) :
    Ps / (1 + Ks * Ps * 0 / Vs) = Ps := by
  ring

/-- The pressure Ps·exp(−Cs·ts/Vs) satisfies the gas balance for the linear leak at every time after closure: the trapped volume times the time derivative of the pressure equals −Cs times the pressure. -/
theorem exponential_pressure_decay_satisfies_linear_leak_balance (Ps Vs Cs ts : ℝ) (hPs : 0 < Ps) (hVs : 0 < Vs) (hCs : 0 < Cs) (hts : 0 < ts) :
    Vs * deriv (fun ts ↦ Ps * exp ((-Cs) * ts / Vs)) ts = (-Cs) * Ps * exp ((-Cs) * ts / Vs) := by
  have hder : HasDerivAt (fun ts ↦ Ps * exp ((-Cs) * ts / Vs)) _ ts :=
    (((hasDerivAt_id' _).const_mul (-Cs)).div_const Vs).exp.const_mul Ps
  rw [hder.deriv]
  field_simp

end PressureDecayOfTrappedAshThrough
